import Mathlib

/-!
# Flows and prolongation coefficients for the Galilean and Appell generators of the heat equation

Point transformations of the heat equation uₜ=uₓₓ, in dimensionless position x and time t, are generated by vector fields ξ∂ₓ+τ∂ₜ+φ∂ᵤ. Two appear here: the trial boost 2t∂ₓ−kxu∂ᵤ with constant k (the Galilean boost for k=1) and the Appell generator 4tx∂ₓ+4t²∂ₜ−(x²+2t)u∂ᵤ.

The slope uₓ, written ux, is treated as an independent variable. Its first-order change along a flow is the prolongation coefficient φˣ=Dₓφ−uₓDₓξ−uₜDₓτ, where Dₓ=∂ₓ+uₓ∂ᵤ is the total derivative on functions of x, t, u. The symbols phx and Apx denote φˣ for the trial boost and the Appell generator respectively.

For the trial boost, w is the flow parameter and Uf is the transformed value of u. For the Appell flow, the parameter is −w and den=1+4wt. The quantities t, u, ux, k and w are assumed positive.
-/

open Real

namespace FlowsAndProlongationCoefficientsForThe

/-- The transformed value Uf = u·exp(−k(wx + w²t)) satisfies the flow equation of the trial boost, dUf/dw = −k(x + 2wt)·Uf, where x + 2wt is the transformed position. -/
theorem trial_boost_amplitude_satisfies_flow_equation (x t u k w Uf : ℝ) (ht : 0 < t) (hu : 0 < u) (hk : 0 < k) (hw : 0 < w)
    (eUf : Uf = u * exp ((-k) * (w * x + w ^ 2 * t))) :
    deriv (fun w ↦ u * exp ((-k) * (w * x + w ^ 2 * t))) w = (-k) * (x + 2 * w * t) * Uf := by
  subst eUf
  have hder : HasDerivAt (fun w ↦ u * exp ((-k) * (w * x + w ^ 2 * t))) _ w :=
    ((((hasDerivAt_id' _).mul_const x).fun_add (((hasDerivAt_id' _).fun_pow 2).mul_const t)).const_mul (-k)).exp.const_mul u
  rw [hder.deriv]
  ring

/-- The slope coefficient of the trial boost, given by the total x-derivative of φ = −kxu, equals −ku − kx·uₓ. -/
theorem trial_boost_slope_coefficient (x u ux k phx : ℝ) (hu : 0 < u) (hux : 0 < ux) (hk : 0 < k)
    (ephx : phx = deriv (fun x ↦ (-k) * x * u) x + ux * deriv (fun u ↦ (-k) * x * u) u) :
    phx = (-k) * u - k * x * ux := by
  subst ephx
  have hder1 : HasDerivAt (fun x ↦ (-k) * x * u) _ x :=
    ((hasDerivAt_id' _).const_mul (-k)).mul_const u
  have hder2 : HasDerivAt (fun u ↦ (-k) * x * u) _ u :=
    (hasDerivAt_id' _).const_mul ((-k) * x)
  rw [hder1.deriv, hder2.deriv]
  ring

/-- The slope coefficient of the Appell generator, given by the total x-derivative of φ = −(x² + 2t)u minus 4t·uₓ, equals −2xu − (x² + 6t)uₓ. -/
theorem appell_slope_coefficient (x t u ux Apx : ℝ) (ht : 0 < t) (hu : 0 < u) (hux : 0 < ux)
    (eApx : Apx = deriv (fun x ↦ (-(x ^ 2 + 2 * t)) * u) x + ux * deriv (fun u ↦ (-(x ^ 2 + 2 * t)) * u) u - 4 * t * ux) :
    Apx = (-2) * x * u - (x ^ 2 + 6 * t) * ux := by
  subst eApx
  have hder1 : HasDerivAt (fun x ↦ (-(x ^ 2 + 2 * t)) * u) _ x :=
    (((hasDerivAt_id' _).fun_pow 2).add_const (2 * t)).fun_neg.mul_const u
  have hder2 : HasDerivAt (fun u ↦ (-(x ^ 2 + 2 * t)) * u) _ u :=
    (hasDerivAt_id' _).const_mul (-(x ^ 2 + 2 * t))
  rw [hder1.deriv, hder2.deriv]
  ring

/-- The transformed time t̃ = t/(1 + 4wt) satisfies −dt̃/dw = 4t̃², the time equation of the Appell flow with parameter −w. -/
theorem appell_time_satisfies_flow_equation (t w den : ℝ) (ht : 0 < t) (hw : 0 < w) (eden : den = 1 + 4 * w * t) :
    -deriv (fun w ↦ t / (1 + 4 * w * t)) w = 4 * (t / den) ^ 2 := by
  subst eden
  have hder : HasDerivAt (fun w ↦ t / (1 + 4 * w * t)) _ w :=
    (hasDerivAt_const _ t).fun_div ((((hasDerivAt_id' _).const_mul 4).mul_const t).const_add 1) (by positivity)
  rw [hder.deriv]
  field_simp
  ring

/-- The transformed position x̃ = x/(1 + 4wt) satisfies −dx̃/dw = 4tx/(1 + 4wt)². The right side is 4t̃x̃ with t̃ = t/(1 + 4wt), so this is the position equation of the Appell flow with parameter −w. -/
theorem appell_position_satisfies_flow_equation (x t w den : ℝ) (ht : 0 < t) (hw : 0 < w) (eden : den = 1 + 4 * w * t) :
    -deriv (fun w ↦ x / (1 + 4 * w * t)) w = 4 * t * x / den ^ 2 := by
  subst eden
  have hder : HasDerivAt (fun w ↦ x / (1 + 4 * w * t)) _ w :=
    (hasDerivAt_const _ x).fun_div ((((hasDerivAt_id' _).const_mul 4).mul_const t).const_add 1) (by positivity)
  rw [hder.deriv]
  ring

end FlowsAndProlongationCoefficientsForThe
